import Mathlib

/-!
# Equivalent photons: changes of variable for bremsstrahlung and K-shell ionisation

A fast charge acts like a spectrum of equivalent photons proportional to (2/π)F(ω)dω/ω, with F dimensionless (ħ=c=1).

For bremsstrahlung, these photons are assumed to Compton-scatter off an ultrarelativistic electron of mass m. In its initial rest frame, om is the incident frequency ω/m, θ is the scattering angle, and wq and w stand for (1−cos θ)/2. The electron radiates the fraction y of its laboratory energy. Qw is the factor Q in the Klein–Nishina cross section dσ/dy = πQ/om, in units of the squared classical electron radius.

For K-shell ionisation, two independent hydrogenic 1s electrons have shell radius a and binding energy I. A photon with ω = I(1+k²) ejects one with momentum k/a. sgk is Stobbe's photoionisation cross section in units of αa² (α: fine-structure constant), gk its Coulomb factor, and Wk the weight multiplying F in the integral over k.

Both cross sections are taken as given.
-/

open Real

namespace EquivalentPhotonsChangesOfVariableFor

/-- For wq = y/(2(1−y)·om), Compton's ratio of scattered to incident frequency, 1/(1 + 2·om·wq), equals 1 − y. -/
theorem compton_frequency_ratio_eq_one_sub_radiated_fraction (om y wq : ℝ) (hom : 0 < om) (hy : 0 < y) (hne : 2 * (1 - y) * om ≠ 0)
    (hne1 : 1 + om * 2 * wq ≠ 0) (ewq : wq = y / (2 * (1 - y) * om)) :
    1 / (1 + om * 2 * wq) = 1 - y := by
  subst ewq
  grind

/-- At fixed incident frequency om, the derivative of 1 − cos θ = 2y/(2(1−y)·om) with respect to the radiated fraction y is 1/(om·(1−y)²). -/
theorem deriv_one_sub_cos_angle_wrt_radiated_fraction (om y : ℝ) (hom : 0 < om) (hy : 0 < y) (hne : 2 * (1 - y) * om ≠ 0)
    (hne1 : om * (1 - y) ^ 2 ≠ 0) :
    deriv (fun y ↦ 2 * (y / (2 * (1 - y) * om))) y = 1 / (om * (1 - y) ^ 2) := by
  have hder : HasDerivAt (fun y ↦ 2 * (y / (2 * (1 - y) * om))) _ y :=
    ((hasDerivAt_id' _).fun_div ((((hasDerivAt_id' _).const_sub 1).const_mul 2).mul_const om) hne).const_mul 2
  rw [hder.deriv]
  field_simp
  ring

/-- The Klein–Nishina cross section πQ/om at om = y/(2(1−y)w), multiplied by the spectrum's factor 2/π and by the factor 1/w from |dω|/ω = dw/w, equals 4(1−y)/y times Qw = 1 − y + 1/(1−y) − 4w(1−w). -/
theorem bremsstrahlung_weight_in_angle_variable (y w Qw : ℝ) (hy : 0 < y) (hw : 0 < w) (hne : 1 - y ≠ 0)
    (hne1 : y / (2 * (1 - y) * w) ≠ 0) (hne2 : 2 * (1 - y) * w ≠ 0)
    (hne3 : 2 * (1 - y) * (y / (2 * (1 - y) * w)) ≠ 0)
    (eQw : Qw = 1 - y + 1 / (1 - y) - 4 * w * (1 - w)) :
    2 / π * (π / (y / (2 * (1 - y) * w)) * (1 - y + 1 / (1 - y) - 4 * (y / (2 * (1 - y) * (y / (2 * (1 - y) * w)))) * (1 - y / (2 * (1 - y) * (y / (2 * (1 - y) * w)))))) / w = 4 * (1 - y) / y * Qw := by
  subst eQw
  field_simp
  ring

/-- Stobbe's cross section sgk, multiplied by the spectrum's factor 2/π and by the factor 2k/(1+k²) from dω/ω, equals 16π times the weight Wk = (2⁸/3)·k·gk/(1+k²)⁵. -/
theorem k_shell_weight_in_ejected_momentum (k gk Wk sgk : ℝ) (hk : 0 < k) (hne : 1 - exp ((-2) * π / k) ≠ 0)
    (egk : gk = exp ((-4) * arctan k / k) / (1 - exp ((-2) * π / k)))
    (eWk : Wk = 2 ^ 8 / 3 * k * gk / (1 + k ^ 2) ^ 5)
    (esgk : sgk = 2 ^ 10 * π ^ 2 / 3 * gk / (1 + k ^ 2) ^ 4) :
    2 / π * sgk * 2 * k / (1 + k ^ 2) = 16 * π * Wk := by
  subst esgk eWk egk
  field_simp
  ring

end EquivalentPhotonsChangesOfVariableFor
